import Mathlib

/-!
# Fixed point of the truncated flow of hierarchical reference theory in 4 − ε dimensions

Hierarchical reference theory switches on a fluid's attraction at wave numbers above a decreasing cutoff Q. With a sharp cutoff and an Ornstein–Zernike closure, the rescaled free energy u(x,t) in d dimensions obeys, at small Q,

∂u/∂t = d·u − ((d−2)/2)·x·∂u/∂x + ½ ln(1 + ∂²u/∂x²).

Here x is the rescaled deviation from the critical density and t = ln(Q₀/Q), with Q₀ fixed. Setting d = 4 − ε and u = u₀ + u₂x²/2! + u₄x⁴/4! + u₆x⁶/6! + … gives the flow equations, taken here as premises:

du₂/dt = 2u₂ + u₄/(2(1+u₂)),
du₄/dt = εu₄ + u₆/(2(1+u₂)) − 3u₄²/(2(1+u₂)²).

In the theorems, ep is ε, while r0 and g0 are the fixed-point values of u₂ and u₄ when u₆ is set to zero. Each conclusion has 1 added to both sides.
-/

open Real

namespace FixedPointOfTheTruncatedFlow

/-- For ε > 0, at u₂ = −ε/(6+ε) and u₄ = 2ε(1+u₂)²/3, with 1 + u₂ ≠ 0, the rate du₂/dt = 2u₂ + u₄/(2(1+u₂)) is zero. -/
theorem quadratic_coefficient_flow_vanishes (ep r0 g0 : ℝ) (hep : 0 < ep) (hne : 2 * (1 + r0) ≠ 0) (er0 : r0 = (-ep) / (6 + ep))
    (eg0 : g0 = 2 * ep * (1 + r0) ^ 2 / 3) :
    2 * r0 + g0 / (2 * (1 + r0)) + 1 = 1 := by
  subst eg0 er0
  field_simp
  ring

/-- For ε > 0, at u₂ = −ε/(6+ε) and u₄ = 2ε(1+u₂)²/3, with 1 + u₂ ≠ 0, the rate du₄/dt with u₆ set to zero, εu₄ − 3u₄²/(2(1+u₂)²), is zero. -/
theorem truncated_quartic_coefficient_flow_vanishes (ep r0 g0 : ℝ) (hep : 0 < ep) (hne : 2 * (1 + r0) ≠ 0) (hne1 : 2 * (1 + r0) ^ 2 ≠ 0)
    (er0 : r0 = (-ep) / (6 + ep)) (eg0 : g0 = 2 * ep * (1 + r0) ^ 2 / 3) :
    ep * g0 + 0 / (2 * (1 + r0)) - 3 * g0 ^ 2 / (2 * (1 + r0) ^ 2) + 1 = 1 := by
  subst eg0 er0
  field_simp
  ring

end FixedPointOfTheTruncatedFlow
